import Mathlib

/-!
# Algebraic steps of the Landau expansion at the Mott endpoint in dynamical mean-field theory

Dynamical mean-field theory on the Bethe lattice makes F = F_imp − T∑ₙΔₙ²/t² stationary in the hybridisation Δₙ. Here th is the temperature T, tt the hopping t, y one Δₙ, and a stands for −iωₙ − μ, with a and y treated as real. Without interaction, this frequency contributes −2·th·log(a + y) to the impurity free energy F_imp, and its propagator is G = −1/(a + y).

At the Mott endpoint, x is the amplitude of the Hessian's zero mode and w that of one other mode; K = ∂²F/∂w², g = ∂³F/∂x²∂w and B = ∂⁴F/∂x⁴. Eliminating w leaves a function L(x). Near the endpoint, a1, a2, a3, a4 are its first four x-derivatives at x = 0, and eta = x + a3/a4. All variables except x and w are assumed positive.
-/

open Real

namespace AlgebraicStepsOfTheLandauExpansion

/-- For one frequency of a non-interacting impurity, the derivative of −2·th·log(a + y) − th·y²/tt² with respect to the hybridisation y is 2·th·(G − y/tt²), where G = −1/(a + y). -/
theorem noninteracting_functional_deriv_hybridisation (th tt a y : ℝ) (hth : 0 < th) (htt : 0 < tt) (ha : 0 < a) (hy : 0 < y) :
    deriv (fun y ↦ (-2) * th * log (a + y) - th * y ^ 2 / tt ^ 2) y = 2 * th * ((-1) / (a + y) - y / tt ^ 2) := by
  have hder : HasDerivAt (fun y ↦ (-2) * th * log (a + y) - th * y ^ 2 / tt ^ 2) _ y :=
    ((((hasDerivAt_id' _).const_add a).log (by positivity)).const_mul ((-2) * th)).fun_sub ((((hasDerivAt_id' _).fun_pow 2).const_mul th).div_const (tt ^ 2))
  rw [hder.deriv]
  ring

/-- At fixed soft-mode amplitude x, the derivative of K·w²/2 + g·x²·w/2 + B·x⁴/24 with respect to the other mode w is K·(w + g·x²/(2K)). -/
theorem quartic_expansion_deriv_stiff_mode (x w K g B : ℝ) (hK : 0 < K) (hg : 0 < g) (hB : 0 < B) :
    deriv (fun w ↦ K * w ^ 2 / 2 + g * x ^ 2 * w / 2 + B * x ^ 4 / 24) w = K * (w + g * x ^ 2 / (2 * K)) := by
  have hder : HasDerivAt (fun w ↦ K * w ^ 2 / 2 + g * x ^ 2 * w / 2 + B * x ^ 4 / 24) _ w :=
    (((((hasDerivAt_id' _).fun_pow 2).const_mul K).div_const 2).fun_add (((hasDerivAt_id' _).const_mul (g * x ^ 2)).div_const 2)).add_const (B * x ^ 4 / 24)
  rw [hder.deriv]
  field_simp
  ring

/-- Substituting w = −g·x²/(2K) into K·w²/2 + g·x²·w/2 + B·x⁴/24 gives the pure quartic (B − 3g²/K)·x⁴/24. -/
theorem eliminating_stiff_mode_shifts_quartic_coefficient (x K g B : ℝ) (hK : 0 < K) (hg : 0 < g) (hB : 0 < B) :
    K * ((-g) * x ^ 2 / (2 * K)) ^ 2 / 2 + g * x ^ 2 * ((-g) * x ^ 2 / (2 * K)) / 2 + B * x ^ 4 / 24 = (B - 3 * g ^ 2 / K) * x ^ 4 / 24 := by
  field_simp
  ring

/-- The shift x = eta − a3/a4 turns a1 + a2·x + a3·x²/2 + a4·x³/6, the cubic expansion of L′(x), into p·eta + c·eta³ − h. Here p = a2 − a3²/(2·a4), c = a4/6 and h = −a1 + a2·a3/a4 − a3³/(3·a4²). -/
theorem shift_removes_quadratic_term_of_equation_of_state (a1 a2 a3 a4 eta : ℝ) (ha1 : 0 < a1) (ha2 : 0 < a2) (ha3 : 0 < a3) (ha4 : 0 < a4)
    (heta : 0 < eta) :
    a1 + a2 * (eta - a3 / a4) + a3 * (eta - a3 / a4) ^ 2 / 2 + a4 * (eta - a3 / a4) ^ 3 / 6 = (a2 - a3 ^ 2 / (2 * a4)) * eta + a4 / 6 * eta ^ 3 - ((-a1) + a2 * a3 / a4 - a3 ^ 3 / (3 * a4 ^ 2)) := by
  field_simp
  ring

end AlgebraicStepsOfTheLandauExpansion
